import Mathlib

/-!
# Partial discharge of an insulator and charging of a leaky conductor

An insulating box stands alone among grounded surroundings. Its surface consists of two equal patches, each carrying half of the total charge q, with a fixed distribution within each patch. A unit charge on one patch raises the mean potential of that patch by p and that of the other by m, where m < p. A discharge reaches only the first patch and leaves the charge y on it, while the second keeps q/2. The electrostatic energy is (p + m)q²/4 before the discharge and (py² + myq + pq²/4)/2 after it.

A separate conductor, such as a person on an insulating floor, has constant capacitance k and constant ohmic resistance r to ground. From time t = 0, when it is uncharged, a constant current j flows onto it. Its voltage relative to ground is jr(1 − exp(−t/(rk))).
-/

open Real

namespace PartialDischargeOfAnInsulatorAnd

/-- The derivative of the energy remaining after the discharge, with respect to the charge y left on the first patch, is py + mq/2. -/
theorem deriv_remaining_energy_wrt_patch_charge (q p m y : ℝ) (hq : 0 < q) (hp : 0 < p) (hm : 0 < m) :
    deriv (fun y ↦ (p * y ^ 2 + m * y * q + p * q ^ 2 / 4) / 2) y = p * y + m * q / 2 := by
  have hder : HasDerivAt (fun y ↦ (p * y ^ 2 + m * y * q + p * q ^ 2 / 4) / 2) _ y :=
    (((((hasDerivAt_id' _).fun_pow 2).const_mul p).fun_add (((hasDerivAt_id' _).const_mul m).mul_const q)).add_const (p * q ^ 2 / 4)).div_const 2
  rw [hder.deriv]
  ring

/-- If the charge left on the first patch is −mq/(2p), the remaining energy is (p² − m²)q²/(8p). -/
theorem remaining_energy_at_stationary_charge (q p m : ℝ) (hq : 0 < q) (hp : 0 < p) (hm : 0 < m) :
    (p * ((-m) * q / (2 * p)) ^ 2 + m * ((-m) * q / (2 * p)) * q + p * q ^ 2 / 4) / 2 = (p ^ 2 - m ^ 2) * q ^ 2 / (8 * p) := by
  field_simp
  ring

/-- If the energy falls from (p + m)q²/4 to (p² − m²)q²/(8p), the released share of the initial energy is (p + m)/(2p). -/
theorem released_energy_share (q p m : ℝ) (hq : 0 < q) (hp : 0 < p) (hm : 0 < m) :
    1 - (p ^ 2 - m ^ 2) * q ^ 2 / (8 * p) / ((p + m) * q ^ 2 / 4) = (p + m) / (2 * p) := by
  field_simp
  ring

/-- For m = p/2, the released share (p + m)/(2p) is 3/4. -/
theorem released_share_for_half_coupling (p : ℝ) (hp : 0 < p) :
    (p + p / 2) / (2 * p) = 3 / 4 := by
  field_simp
  ring

/-- For the voltage jr(1 − exp(−t/(rk))), the current that charges the capacitance and the current that leaks to ground add up to the supplied current j at every time t > 0. -/
theorem charging_voltage_satisfies_current_balance (k r j t : ℝ) (hk : 0 < k) (hr : 0 < r) (hj : 0 < j) (ht : 0 < t) :
    k * deriv (fun t ↦ j * r * (1 - exp ((-t) / (r * k)))) t + j * (1 - exp ((-t) / (r * k))) = j := by
  have hder : HasDerivAt (fun t ↦ j * r * (1 - exp ((-t) / (r * k)))) _ t :=
    (((hasDerivAt_id' _).fun_neg.div_const (r * k)).exp.const_sub 1).const_mul (j * r)
  rw [hder.deriv]
  field_simp
  ring

end PartialDischargeOfAnInsulatorAnd
